import Mathlib

/-!
# Critical polarisation for the S₀/S₁ degeneracy of perpendicular ethylene

Two electrons occupy fixed orthonormal orbitals A and B, one on each carbon of perpendicularly twisted ethylene, with a frozen core. Here k is the exchange integral, and kp = [(J_AA + J_BB)/2 − J_AB]/2, where the J are Coulomb integrals. The polarisation dl is half the energy of the ionic configuration AA minus half that of BB. From a common reference, the covalent singlet has energy k and the lower ionic singlet 2·kp − √(dl² + k²); these are the two lowest singlets.

A charge +e lies on the C–C axis, outside the bond, at distance rr from carbon B; dd is the C–C distance and lam = e²/(4πε₀). The carbons are taken as otherwise equivalent, and the charge shifts each orbital energy by an electron's potential energy at that nucleus, so dl = lam/rr − lam/(rr + dd).
-/

open Real

namespace CriticalPolarisationForTheSS

/-- Minus the derivative of the lower ionic energy 2·kp − √(dl² + k²) with respect to the polarisation dl equals dl/√(dl² + k²). -/
theorem neg_deriv_lower_ionic_energy_wrt_polarisation (k kp dl : ℝ) (hk : 0 < k) (hkp : 0 < kp) (hne : √(dl ^ 2 + k ^ 2) ≠ 0) :
    -deriv (fun dl ↦ 2 * kp - √(dl ^ 2 + k ^ 2)) dl = dl / √(dl ^ 2 + k ^ 2) := by
  have hder : HasDerivAt (fun dl ↦ 2 * kp - √(dl ^ 2 + k ^ 2)) _ dl :=
    ((((hasDerivAt_id' _).fun_pow 2).add_const (k ^ 2)).sqrt (by positivity)).const_sub (2 * kp)
  rw [hder.deriv]
  ring

/-- The expression (2·kp − k)² − k², obtained for the squared polarisation by equating the lower ionic and covalent energies, equals 4·kp·(kp − k). -/
theorem critical_polarisation_squared_factorises (k kp : ℝ) (hk : 0 < k) (hkp : 0 < kp) :
    (2 * kp - k) ^ 2 - k ^ 2 = 4 * kp * (kp - k) := by
  ring

/-- The derivative of the polarisation lam/rr − lam/(rr + dd) with respect to the charge's distance rr equals −lam·dd/(rr·(rr + dd)) multiplied by (2·rr + dd)/(rr·(rr + dd)). -/
theorem deriv_polarisation_wrt_charge_distance (rr dd lam : ℝ) (hrr : 0 < rr) (hdd : 0 < dd) (hlam : 0 < lam) :
    deriv (fun rr ↦ lam / rr - lam / (rr + dd)) rr = (-(lam * dd / (rr * (rr + dd)))) * (2 * rr + dd) / (rr * (rr + dd)) := by
  have hder : HasDerivAt (fun rr ↦ lam / rr - lam / (rr + dd)) _ rr :=
    ((hasDerivAt_const _ lam).fun_div (hasDerivAt_id' _) (by positivity)).fun_sub ((hasDerivAt_const _ lam).fun_div ((hasDerivAt_id' _).add_const dd) (by positivity))
  rw [hder.deriv]
  field_simp
  ring

end CriticalPolarisationForTheSS
